import Mathlib

/-!
# Screening of the exchange term in the Bethe–Salpeter equation

In the Bethe–Salpeter equation, a transition of energy dd = Δ and pair density ρ contributes −2[1/(Δ−E) + 1/(Δ+E)]ρ(r)ρ(r′) to the spin-summed independent-particle polarizability at energy en = E. For a single transition without direct term, with bare exchange element kk = K and yy = y = Δ²−E², the singlet satisfies y+4ΔK = 0. Screening the exchange by that same transition counts its response twice and replaces K by k_all = Ky/(y+4ΔK).

The last theorem concerns a model nanocrystal whose lowest transition has its exchange screened by the other transitions, with dielectric function 1+Ω²/(Δ(g)²−E²). Here Δ(g) is their energy at the pair density's wave number g, and Ω² their strength. With singlet and triplet energies E_S and E_T, x = E_S²−E_T² obeys x²−(N+Ω²+p)x+pN = 0. In that theorem kk = p = 4E_T·K, yy = N = Δ(g)²−E_T² and uu = Ω².
-/

open Real

namespace ScreeningOfTheExchangeTermIn

/-- For positive Δ and E with E ≠ Δ, the resonant and antiresonant terms of a transition, −2[1/(Δ − E) + 1/(Δ + E)], combine into the weight −4Δ/(Δ² − E²). -/
theorem polarizability_weight_of_transition (dd en : ℝ) (hdd : 0 < dd) (hen : 0 < en) (hne : dd - en ≠ 0)
    (hne1 : dd ^ 2 - en ^ 2 ≠ 0) :
    (-2) * (1 / (dd - en) + 1 / (dd + en)) = (-4) * dd / (dd ^ 2 - en ^ 2) := by
  field_simp
  ring

/-- For positive Δ, K and y, the singlet expression with the self-screened exchange element, y + 4Δ·k_all, equals y(y + 8ΔK)/(y + 4ΔK). -/
theorem self_screened_singlet_expression_factorizes (dd kk yy : ℝ) (hdd : 0 < dd) (hkk : 0 < kk) (hyy : 0 < yy) :
    yy + 4 * dd * kk * yy / (yy + 4 * dd * kk) = yy * (yy + 8 * dd * kk) / (yy + 4 * dd * kk) := by
  field_simp
  ring

/-- For positive Δ and K, the self-screened exchange element k_all at E = 0, where y = Δ², equals K/(1 + 4K/Δ). -/
theorem static_self_screened_exchange (dd kk : ℝ) (hdd : 0 < dd) (hkk : 0 < kk) :
    kk * dd ^ 2 / (dd ^ 2 + 4 * dd * kk) = kk / (1 + 4 * kk / dd) := by
  field_simp

/-- For positive p, N and Ω², the nanocrystal's quadratic x² − (N + Ω² + p)x + pN equals −pΩ² at x = p, the unscreened value of E_S² − E_T². -/
theorem splitting_quadratic_at_unscreened_value (kk yy uu : ℝ) (hkk : 0 < kk) (hyy : 0 < yy) (huu : 0 < uu) :
    kk ^ 2 - (yy + uu + kk) * kk + kk * yy = (-kk) * uu := by
  ring

end ScreeningOfTheExchangeTermIn
